import Mathlib

/-!
# Effective electro-optic coefficient of a barium titanate film at and away from the best in-plane angle

A clamped single-domain barium titanate film (point group C₄ᵥ, birefringence neglected) has its polar axis in the plane. The light's polarisation and the drive field both lie in the plane at angle t to that axis. With u = cos t, the effective electro-optic coefficient is r_eff(u) = Bu − (B − r₃₃)u³, where B = r₁₃ + 2r₄₂ and the rᵢⱼ are Pockels coefficients. Assume B > 3r₃₃/2 > 0.

In the theorems, b is r₃₃, d is the excess B − 3r₃₃/2, and Bs is B, also written 3b/2 + d. The symbol us is cos t* = √(B/(3(B − r₃₃))), the cosine of the best angle t*, where dr_eff/du vanishes; this expression is taken as given. The symbol x is the ratio cos t / cos t* for another angle t.
-/

open Real

namespace EffectiveElectroOpticCoefficientOfA

/-- At cos t* = √(B/(3(B − r₃₃))), the effective coefficient B cos t* − (B − r₃₃) cos³ t* equals (2/3) B cos t*. -/
theorem effective_coefficient_at_best_angle (b d Bs us : ℝ) (hb : 0 < b) (hd : 0 < d) (hne : 3 * (Bs - b) ≠ 0)
    (eBs : Bs = 3 * b / 2 + d) (eus : us = √(Bs / (3 * (Bs - b)))) :
    (3 * b / 2 + d) * us - (3 * b / 2 + d - b) * us ^ 3 = 2 * Bs * us / 3 := by
  subst eus eBs
  grind

/-- At cos t = x cos t* with x > 0, the fractional loss of the effective coefficient relative to the value (2/3) B cos t* is (x − 1)²(x + 2)/2. -/
theorem fractional_loss_away_from_best_angle (b d x Bs us : ℝ) (hb : 0 < b) (hd : 0 < d) (hx : 0 < x) (hne : 3 * (Bs - b) ≠ 0)
    (hne1 : 2 * Bs * us / 3 ≠ 0) (eBs : Bs = 3 * b / 2 + d)
    (eus : us = √(Bs / (3 * (Bs - b)))) :
    1 - ((3 * b / 2 + d) * (x * us) - (3 * b / 2 + d - b) * (x * us) ^ 3) / (2 * Bs * us / 3) = (x - 1) ^ 2 * (x + 2) / 2 := by
  subst eus eBs
  grind

end EffectiveElectroOpticCoefficientOfA
